import Mathlib

/-!
# Residual overlay of a heated reticle and the role of the demagnification

An EUV scanner's reticle is modelled along the scan direction as a free elastic strip, −a ≤ x ≤ a, with temperature rise T·(1 − x²/a²). Here a is the half-length, T the peak temperature rise, al the constant expansion coefficient and Ms the demagnification along the scan; all are positive. The point x has its nominal image at the wafer coordinate X = x/Ms, and s = x/a = Ms·X/a. To first order in al·T, the displacement relative to the centre is u(x) = al·T·(x − x³/(3a²)). A uniform least-squares fit gives zero translation and the magnification term m = 4·al·T/5, on reticle and wafer alike; u and m are taken as given. The reticle residual is r = u − m·x. The overlay error is the wafer residual u(Ms·X)/Ms − m·X, and the printed strain is its derivative with respect to X.
-/

open Real

namespace ResidualOverlayOfAHeatedReticle

/-- At the reticle point x = a·s, the thermal displacement minus the magnification term m·x equals al·T·a·(s/5 − s³/3). -/
theorem reticle_residual_in_normalised_position (a al T s : ℝ) (ha : 0 < a) (hal : 0 < al) (hT : 0 < T) :
    al * T * (a * s - (a * s) ^ 3 / (3 * a ^ 2)) - 4 * al * T * (a * s) / 5 = al * T * a * (s / 5 - s ^ 3 / 3) := by
  field_simp
  ring

/-- At the end of the strip, s = 1, the reticle residual equals −2·al·T·a/15. -/
theorem reticle_residual_at_strip_end (a al T : ℝ) (ha : 0 < a) (hal : 0 < al) (hT : 0 < T) :
    al * T * a * (1 / 5 - 1 ^ 3 / 3) = (-2) * al * T * a / 15 := by
  ring

/-- The reticle residual, not divided by Ms but written as a function of the wafer coordinate X, has the derivative Ms·al·T·(1/5 − s²) with respect to X at X = a·s/Ms. -/
theorem strain_from_undivided_residual (a al T Ms s : ℝ) (ha : 0 < a) (hal : 0 < al) (hT : 0 < T) (hMs : 0 < Ms) :
    deriv (fun X ↦ al * T * a * (Ms * X / a / 5 - (Ms * X / a) ^ 3 / 3)) (a * s / Ms) = Ms * al * T * (1 / 5 - s ^ 2) := by
  have hder : HasDerivAt (fun X ↦ al * T * a * (Ms * X / a / 5 - (Ms * X / a) ^ 3 / 3)) _ (a * s / Ms) :=
    (((((hasDerivAt_id' _).const_mul Ms).div_const a).div_const 5).fun_sub (((((hasDerivAt_id' _).const_mul Ms).div_const a).fun_pow 3).div_const 3)).const_mul (al * T * a)
  rw [hder.deriv]
  field_simp
  ring

/-- The strain Ms·al·T·(1/5 − s²), obtained by wrongly taking the reticle residual as the overlay error, is larger at the centre (s = 0) than at the end (s = 1) by Ms·al·T. -/
theorem undivided_strain_centre_minus_end (al T Ms : ℝ) (hal : 0 < al) (hT : 0 < T) (hMs : 0 < Ms) :
    Ms * al * T * (1 / 5 - 0 ^ 2) - Ms * al * T * (1 / 5 - 1 ^ 2) = Ms * al * T := by
  ring

/-- The uncorrected displacement on the wafer, u(Ms·X)/Ms, has the same form as the displacement on the reticle, with x replaced by X and a by the field half-length a/Ms. -/
theorem wafer_displacement_has_reticle_form (a al T Ms X : ℝ) (ha : 0 < a) (hal : 0 < al) (hT : 0 < T) (hMs : 0 < Ms) :
    al * T * (Ms * X - (Ms * X) ^ 3 / (3 * a ^ 2)) / Ms = al * T * (X - X ^ 3 / (3 * (a / Ms) ^ 2)) := by
  field_simp

/-- The printed strain, taken as al·T·(1/5 − s²), is larger at the centre (s = 0) than at the end (s = 1) by al·T. -/
theorem printed_strain_centre_minus_end (al T : ℝ) (hal : 0 < al) (hT : 0 < T) :
    al * T * (1 / 5 - 0 ^ 2) - al * T * (1 / 5 - 1 ^ 2) = al * T := by
  ring

/-- At the end of the printed field, X = a/Ms, the wafer displacement minus the magnification term m·X equals −2·al·T·a/(15·Ms). -/
theorem overlay_error_at_field_end (a al T Ms : ℝ) (ha : 0 < a) (hal : 0 < al) (hT : 0 < T) (hMs : 0 < Ms) :
    al * T * (a / Ms - (a / Ms) ^ 3 / (3 * (a / Ms) ^ 2)) - 4 * al * T * (a / Ms) / 5 = (-2) * al * T * a / (15 * Ms) := by
  field_simp
  ring

end ResidualOverlayOfAHeatedReticle
